import Mathlib

/-!
# The Langmuir–McLean segregation isotherm: occupancy and temperature dependence

A solute B and a host A share a fixed number of equivalent interface sites and a bulk reservoir, one atom per site, without interactions, at constant pressure. The bulk solute fraction is x. At equilibrium the interface occupancy is θ = y/(1 + y), where y = Kx/(1 − x) and K = exp(−ΔG/kT). Here k is Boltzmann's constant and ΔG = ΔH − TΔS is the segregation free energy, with ΔS = −dΔG/dT.

In the Gibbs–Helmholtz theorem, t is the temperature, and p, q, r are the coefficients of an example form ΔG = p − qt − rt ln t.

In the theorem on ln θ, ΔH and ΔS are independent of temperature and x is fixed. There u = 1/T, p = ΔH/k, q = ΔS/k and z = x/(1 − x), so y = z exp(q − pu).
-/

open Real

namespace TheLangmuirMcleanSegregationIsothermOccupancy

/-- With y = Kx/(1 − x), the interface occupancy y/(1 + y) equals Kx/(1 − x + Kx), for positive x and K and nonzero denominators. -/
theorem occupancy_in_terms_of_bulk_fraction (x K : ℝ) (hx : 0 < x) (hK : 0 < K) (hne : 1 + K * x / (1 - x) ≠ 0) (hne1 : 1 - x ≠ 0)
    (hne2 : 1 - x + K * x ≠ 0) :
    K * x / (1 - x) / (1 + K * x / (1 - x)) = K * x / (1 - x + K * x) := by
  field_simp

/-- For ΔG = p − qt − rt ln t with positive p, q, r and temperature t, the quantity −t² d(ΔG/t)/dt equals ΔG − t dΔG/dt, which is the segregation enthalpy. -/
theorem gibbs_helmholtz_for_example_free_energy (t p q r : ℝ) (ht : 0 < t) (hp : 0 < p) (hq : 0 < q) (hr : 0 < r) :
    (-t ^ 2) * deriv (fun t ↦ (p - q * t - r * t * log t) / t) t = p - q * t - r * t * log t - t * deriv (fun t ↦ p - q * t - r * t * log t) t := by
  have hder1 : HasDerivAt (fun t ↦ (p - q * t - r * t * log t) / t) _ t :=
    ((((hasDerivAt_id' _).const_mul q).const_sub p).fun_sub (((hasDerivAt_id' _).const_mul r).fun_mul ((hasDerivAt_id' _).log (by positivity)))).fun_div (hasDerivAt_id' _) (by positivity)
  have hder2 : HasDerivAt (fun t ↦ p - q * t - r * t * log t) _ t :=
    (((hasDerivAt_id' _).const_mul q).const_sub p).fun_sub (((hasDerivAt_id' _).const_mul r).fun_mul ((hasDerivAt_id' _).log (by positivity)))
  rw [hder1.deriv, hder2.deriv]
  field_simp
  ring

/-- For θ = y/(1 + y) with y = z exp(q − pu) and positive u, p, q and z, the derivative of ln θ with respect to the inverse temperature u is −p(1 − θ). This is the slope −(1 − θ)ΔH/k, in the case of constant positive segregation enthalpy and entropy. -/
theorem slope_of_log_occupancy_against_inverse_temperature (u p q z : ℝ) (hu : 0 < u) (hp : 0 < p) (hq : 0 < q) (hz : 0 < z) :
    deriv (fun u ↦ log (z * exp (q - p * u) / (1 + z * exp (q - p * u)))) u = (-p) * (1 - z * exp (q - p * u) / (1 + z * exp (q - p * u))) := by
  have hder : HasDerivAt (fun u ↦ log (z * exp (q - p * u) / (1 + z * exp (q - p * u)))) _ u :=
    (((((hasDerivAt_id' _).const_mul p).const_sub q).exp.const_mul z).fun_div (((((hasDerivAt_id' _).const_mul p).const_sub q).exp.const_mul z).const_add 1) (by positivity)).log (by positivity)
  rw [hder.deriv]
  field_simp
  ring

end TheLangmuirMcleanSegregationIsothermOccupancy
